import Mathlib

/-!
# Gap and spectral offset from the condition numbers of steepest descent

Steepest descent with optimal fixed step finds the occupied states of a model Hamiltonian H = T + V for MgO. Its convergence rate gives the condition number κ = (e_max+W)/Δ, where e_max is the largest kinetic eigenvalue, Δ the gap and e_max+W the spectral width of H. The gap and the offset W are assumed independent of the discretisation.

Runs 1 and 2 use plane waves, with e_max equal to the cutoffs ea and eb; run 3 uses a grid. Their condition numbers are ka, kb and kc, with ka ≠ kb. The inferred gap is gS = (eb−ea)/(kb−ka), the inferred offset is wS = gS·ka−ea, and the inferred e_max of run 3 is eS = gS·kc−wS. Further, tS = (kc−ka)/(kb−ka), and z > 0 is a systematic factor common to all condition numbers. Each derivative holds the cutoffs and the other condition numbers fixed.
-/

open Real

namespace GapAndSpectralOffsetFromThe

/-- The factor 1 − 2/(1 + ka), by which the optimal step multiplies the error mode at the gap in run 1, equals (ka − 1)/(ka + 1). -/
theorem slowest_mode_factor_at_optimal_step (ka : ℝ) (hka : 0 < ka) :
    1 - 2 / (1 + ka) = (ka - 1) / (ka + 1) := by
  field_simp
  ring

/-- The inferred largest kinetic eigenvalue of run 3 equals the first cutoff plus tS times the difference eb − ea of the cutoffs. -/
theorem grid_kinetic_maximum_from_cutoffs (ka kb kc ea eb gS wS eS tS : ℝ) (hka : 0 < ka) (hkb : 0 < kb) (hkc : 0 < kc)
    (hea : 0 < ea) (heb : 0 < eb) (hne : kb - ka ≠ 0) (egS : gS = (eb - ea) / (kb - ka))
    (ewS : wS = gS * ka - ea) (eeS : eS = gS * kc - wS) (etS : tS = (kc - ka) / (kb - ka)) :
    eS = ea + tS * (eb - ea) := by
  subst etS eeS ewS egS
  ring

/-- The derivative of the inferred gap with respect to ka is gS/(kb − ka). -/
theorem deriv_gap_wrt_first_condition_number (ka kb ea eb gS : ℝ) (hka : 0 < ka) (hkb : 0 < kb) (hea : 0 < ea) (heb : 0 < eb)
    (hne : kb - ka ≠ 0) (egS : gS = (eb - ea) / (kb - ka)) :
    deriv (fun ka ↦ (eb - ea) / (kb - ka)) ka = gS / (kb - ka) := by
  subst egS
  have hder : HasDerivAt (fun ka ↦ (eb - ea) / (kb - ka)) _ ka :=
    (hasDerivAt_const _ (eb - ea)).fun_div ((hasDerivAt_id' _).const_sub kb) hne
  rw [hder.deriv]
  field_simp
  ring

/-- The derivative of the inferred gap with respect to kb is −gS/(kb − ka). -/
theorem deriv_gap_wrt_second_condition_number (ka kb ea eb gS : ℝ) (hka : 0 < ka) (hkb : 0 < kb) (hea : 0 < ea) (heb : 0 < eb)
    (hne : kb - ka ≠ 0) (egS : gS = (eb - ea) / (kb - ka)) :
    deriv (fun kb ↦ (eb - ea) / (kb - ka)) kb = (-gS) / (kb - ka) := by
  subst egS
  have hder : HasDerivAt (fun kb ↦ (eb - ea) / (kb - ka)) _ kb :=
    (hasDerivAt_const _ (eb - ea)).fun_div ((hasDerivAt_id' _).sub_const ka) hne
  rw [hder.deriv]
  field_simp
  ring

/-- The derivative of the inferred offset with respect to ka is gS·kb/(kb − ka). -/
theorem deriv_offset_wrt_first_condition_number (ka kb ea eb gS : ℝ) (hka : 0 < ka) (hkb : 0 < kb) (hea : 0 < ea) (heb : 0 < eb)
    (hne : kb - ka ≠ 0) (egS : gS = (eb - ea) / (kb - ka)) :
    deriv (fun ka ↦ (eb - ea) / (kb - ka) * ka - ea) ka = gS * kb / (kb - ka) := by
  subst egS
  have hder : HasDerivAt (fun ka ↦ (eb - ea) / (kb - ka) * ka - ea) _ ka :=
    (((hasDerivAt_const _ (eb - ea)).fun_div ((hasDerivAt_id' _).const_sub kb) hne).fun_mul (hasDerivAt_id' _)).sub_const ea
  rw [hder.deriv]
  field_simp
  ring

/-- The derivative of the inferred offset with respect to kb is −gS·ka/(kb − ka). -/
theorem deriv_offset_wrt_second_condition_number (ka kb ea eb gS : ℝ) (hka : 0 < ka) (hkb : 0 < kb) (hea : 0 < ea) (heb : 0 < eb)
    (hne : kb - ka ≠ 0) (egS : gS = (eb - ea) / (kb - ka)) :
    deriv (fun kb ↦ (eb - ea) / (kb - ka) * ka - ea) kb = (-gS) * ka / (kb - ka) := by
  subst egS
  have hder : HasDerivAt (fun kb ↦ (eb - ea) / (kb - ka) * ka - ea) _ kb :=
    (((hasDerivAt_const _ (eb - ea)).fun_div ((hasDerivAt_id' _).sub_const ka) hne).mul_const ka).sub_const ea
  rw [hder.deriv]
  field_simp
  ring

/-- The derivative of the inferred largest kinetic eigenvalue of run 3 with respect to ka is −gS·(1 − tS). -/
theorem deriv_grid_kinetic_maximum_wrt_first_condition_number (ka kb kc ea eb gS tS : ℝ) (hka : 0 < ka) (hkb : 0 < kb) (hkc : 0 < kc) (hea : 0 < ea)
    (heb : 0 < eb) (hne : kb - ka ≠ 0) (egS : gS = (eb - ea) / (kb - ka))
    (etS : tS = (kc - ka) / (kb - ka)) :
    deriv (fun ka ↦ (eb - ea) / (kb - ka) * kc - ((eb - ea) / (kb - ka) * ka - ea)) ka = (-gS) * (1 - tS) := by
  subst etS egS
  have hder : HasDerivAt (fun ka ↦ (eb - ea) / (kb - ka) * kc - ((eb - ea) / (kb - ka) * ka - ea)) _ ka :=
    (((hasDerivAt_const _ (eb - ea)).fun_div ((hasDerivAt_id' _).const_sub kb) hne).mul_const kc).fun_sub ((((hasDerivAt_const _ (eb - ea)).fun_div ((hasDerivAt_id' _).const_sub kb) hne).fun_mul (hasDerivAt_id' _)).sub_const ea)
  rw [hder.deriv]
  field_simp
  ring

/-- The derivative of the inferred largest kinetic eigenvalue of run 3 with respect to kb is −gS·tS. -/
theorem deriv_grid_kinetic_maximum_wrt_second_condition_number (ka kb kc ea eb gS tS : ℝ) (hka : 0 < ka) (hkb : 0 < kb) (hkc : 0 < kc) (hea : 0 < ea)
    (heb : 0 < eb) (hne : kb - ka ≠ 0) (egS : gS = (eb - ea) / (kb - ka))
    (etS : tS = (kc - ka) / (kb - ka)) :
    deriv (fun kb ↦ (eb - ea) / (kb - ka) * kc - ((eb - ea) / (kb - ka) * ka - ea)) kb = (-gS) * tS := by
  subst etS egS
  have hder : HasDerivAt (fun kb ↦ (eb - ea) / (kb - ka) * kc - ((eb - ea) / (kb - ka) * ka - ea)) _ kb :=
    (((hasDerivAt_const _ (eb - ea)).fun_div ((hasDerivAt_id' _).sub_const ka) hne).mul_const kc).fun_sub ((((hasDerivAt_const _ (eb - ea)).fun_div ((hasDerivAt_id' _).sub_const ka) hne).mul_const ka).sub_const ea)
  rw [hder.deriv]
  field_simp
  ring

/-- The derivative of the inferred largest kinetic eigenvalue of run 3 with respect to its own condition number kc is the inferred gap gS. -/
theorem deriv_grid_kinetic_maximum_wrt_third_condition_number (ka kb kc ea eb gS : ℝ) (hka : 0 < ka) (hkb : 0 < kb) (hkc : 0 < kc) (hea : 0 < ea)
    (heb : 0 < eb) (hne : kb - ka ≠ 0) (egS : gS = (eb - ea) / (kb - ka)) :
    deriv (fun kc ↦ (eb - ea) / (kb - ka) * kc - ((eb - ea) / (kb - ka) * ka - ea)) kc = gS := by
  subst egS
  have hder : HasDerivAt (fun kc ↦ (eb - ea) / (kb - ka) * kc - ((eb - ea) / (kb - ka) * ka - ea)) _ kc :=
    ((hasDerivAt_id' _).const_mul ((eb - ea) / (kb - ka))).sub_const ((eb - ea) / (kb - ka) * ka - ea)
  rw [hder.deriv]
  ring

/-- Multiplying both plane-wave condition numbers by z divides the inferred gap by z. -/
theorem common_factor_divides_gap (z ka kb ea eb gS : ℝ) (hz : 0 < z) (hka : 0 < ka) (hkb : 0 < kb) (hea : 0 < ea)
    (heb : 0 < eb) (hne : kb - ka ≠ 0) (hne1 : z * kb - z * ka ≠ 0)
    (egS : gS = (eb - ea) / (kb - ka)) :
    (eb - ea) / (z * kb - z * ka) = gS / z := by
  subst egS
  field_simp

/-- Multiplying both plane-wave condition numbers by z leaves the inferred offset unchanged. -/
theorem common_factor_leaves_offset_unchanged (z ka kb ea eb gS wS : ℝ) (hz : 0 < z) (hka : 0 < ka) (hkb : 0 < kb) (hea : 0 < ea)
    (heb : 0 < eb) (hne : kb - ka ≠ 0) (hne1 : z * kb - z * ka ≠ 0)
    (egS : gS = (eb - ea) / (kb - ka)) (ewS : wS = gS * ka - ea) :
    (eb - ea) / (z * kb - z * ka) * (z * ka) - ea = wS := by
  subst ewS egS
  field_simp

/-- Multiplying all three condition numbers by z leaves the ratio tS = (kc − ka)/(kb − ka) unchanged. -/
theorem common_factor_leaves_difference_ratio_unchanged (z ka kb kc tS : ℝ) (hz : 0 < z) (hka : 0 < ka) (hkb : 0 < kb) (hkc : 0 < kc)
    (hne : kb - ka ≠ 0) (hne1 : z * kb - z * ka ≠ 0) (etS : tS = (kc - ka) / (kb - ka)) :
    (z * kc - z * ka) / (z * kb - z * ka) = tS := by
  subst etS
  field_simp

end GapAndSpectralOffsetFromThe
